import Mathlib

/-!
# Shot-noise roughness of a diffusion-smoothed silicon–oxide interface

Oxidant diffuses quasi-steadily (coefficient D) through an oxide with a flat outer surface at fixed concentration and reacts with silicon (rate constant k); Lx = D/k. Independent reaction events each remove a silicon volume Ws. Interface sites form a square lattice of spacing aa, each fed through a vertical column from a reference plane a distance dx above the mean interface. At displacement y into the silicon, the column flux is proportional to 1/(Lx+dx+y). Above the plane, concentration disturbances of wave number q obey Laplace's equation; z is depth below the outer surface, H the plane's depth. For dx, |y| ≪ Lx and qH ≫ 1, the height spectrum S obeys dS/ds = Ws − 2S/ell, where s is the mean silicon depth consumed and ell = Lx+1/q. Sflat is the spectrum grown from a flat interface. Wave numbers are cut off at 2√π/aa.
-/

open Real

namespace ShotNoiseRoughnessOfADiffusion

/-- At fixed concentration on the reference plane, the column flux relative to its flat-interface value, (Lx + dx)/(Lx + dx + y), has derivative −1/(Lx + dx) with respect to the displacement y at y = 0. -/
theorem relative_column_flux_slope (Lx dx : ℝ) (hLx : 0 < Lx) (hdx : 0 < dx) (hne : Lx + dx + 0 ≠ 0) :
    deriv (fun y ↦ (Lx + dx) / (Lx + dx + y)) 0 = (-1) / (Lx + dx) := by
  have hder : HasDerivAt (fun y ↦ (Lx + dx) / (Lx + dx + y)) _ 0 :=
    (hasDerivAt_const _ (Lx + dx)).fun_div ((hasDerivAt_id' _).const_add (Lx + dx)) (by positivity)
  rw [hder.deriv]
  field_simp
  ring

/-- The normalized concentration disturbance sinh(qz)/sinh(qH) has derivative q·coth(qH) with respect to the depth z at the reference plane z = H. -/
theorem disturbance_gradient_at_reference_plane (q H : ℝ) (hq : 0 < q) (hH : 0 < H) :
    deriv (fun z ↦ sinh (q * z) / sinh (q * H)) H = q * cosh (q * H) / sinh (q * H) := by
  have hder : HasDerivAt (fun z ↦ sinh (q * z) / sinh (q * H)) _ H :=
    ((hasDerivAt_id' _).const_mul q).sinh.div_const (sinh (q * H))
  rw [hder.deriv]
  ring

/-- The spectrum Sflat = (Ws·ell/2)(1 − exp(−2s/ell)), with ell = Lx + 1/q, satisfies the balance of shot noise and smoothing, dSflat/ds = Ws − 2·Sflat/ell, for s > 0. -/
theorem flat_start_spectrum_satisfies_balance (Lx q Ws s ell Sflat : ℝ) (hLx : 0 < Lx) (hq : 0 < q) (hWs : 0 < Ws) (hs : 0 < s)
    (eell : ell = Lx + 1 / q) (eSflat : Sflat = Ws * ell / 2 * (1 - exp ((-2) * s / ell))) :
    deriv (fun s ↦ Ws * (Lx + 1 / q) / 2 * (1 - exp ((-2) * s / (Lx + 1 / q)))) s = Ws - 2 * Sflat / ell := by
  subst eSflat eell
  have hder : HasDerivAt (fun s ↦ Ws * (Lx + 1 / q) / 2 * (1 - exp ((-2) * s / (Lx + 1 / q)))) _ s :=
    ((((hasDerivAt_id' _).const_mul (-2)).div_const (Lx + 1 / q)).exp.const_sub 1).const_mul (Ws * (Lx + 1 / q) / 2)
  rw [hder.deriv]
  field_simp
  ring

/-- At the cutoff qₐ = 2√π/aa, the leading term Ws·Lx·qₐ²/(8π) of the stationary height variance equals Ws·Lx/(2·aa²), the expression for the stationary variance of a single site under uniform supply. -/
theorem leading_variance_term_eq_single_site_variance (Lx Ws aa : ℝ) (hLx : 0 < Lx) (hWs : 0 < Ws) (haa : 0 < aa) :
    Ws * Lx * (2 * √π / aa) ^ 2 / (8 * π) = Ws * Lx / (2 * aa ^ 2) := by
  field_simp
  rw [Real.sq_sqrt (by positivity)]
  ring

end ShotNoiseRoughnessOfADiffusion
